import Mathlib

/-!
# Elmore delay of a segmented DRAM wordline as a function of the number of segments

In a DRAM row, a uniform main wordline (total resistance rg, capacitance cg) feeds x equally spaced sub-drivers of input capacitance cd, the last at its far end. Each drives, from one end, one of x equal pieces of a uniform local wordline (total resistance rl, capacitance cl). Elements are linear, sub-drivers isolate the stages, and x is treated as a positive real. With zero output resistances, the Elmore wire delay to the slowest cell is taken as

T(x) = rg·cg/2 + rg·cd·(x+1)/2 + rl·cl/(2x²) = T₀ + a·x + a·w³/(2x²).

Here T₀ = rg·(cg+cd)/2, a = rg·cd/2, and w, with w³ = 2·rl·cl/(rg·cd), is the optimal real segment count; y = x/w. The rounding threshold b is defined by b³ = 2x²(x+1)²/(2x+1). Output resistances rm (main-line source) and rd (each sub-driver) add rm·(cg+x·cd) + rd·cl/x to the delay.
-/

open Real

namespace ElmoreDelayOfASegmentedDram

/-- The derivative of the wire delay T with respect to the segment count x is (rg·cd/2)·(1 − w³/x³), where w³ = 2·rl·cl/(rg·cd). -/
theorem wire_delay_derivative (x rg cg cd rl cl : ℝ) (hx : 0 < x) (hrg : 0 < rg) (hcg : 0 < cg) (hcd : 0 < cd)
    (hrl : 0 < rl) (hcl : 0 < cl) :
    deriv (fun x ↦ rg * cg / 2 + rg * cd * (x + 1) / 2 + rl * cl / (2 * x ^ 2)) x = rg * cd / 2 * (1 - 2 * rl * cl / (rg * cd) / x ^ 3) := by
  have hder : HasDerivAt (fun x ↦ rg * cg / 2 + rg * cd * (x + 1) / 2 + rl * cl / (2 * x ^ 2)) _ x :=
    (((((hasDerivAt_id' _).add_const 1).const_mul (rg * cd)).div_const 2).const_add (rg * cg / 2)).fun_add ((hasDerivAt_const _ (rl * cl)).fun_div (((hasDerivAt_id' _).fun_pow 2).const_mul 2) (by positivity))
  rw [hder.deriv]
  field_simp
  ring

/-- The delay above T₀ at x = y·w segments, divided by its value 3·a·w/2 at x = w, equals 1 + (y−1)²(2y+1)/(3y²). -/
theorem normalized_delay_eq_one_plus_excess (y a w : ℝ) (hy : 0 < y) (ha : 0 < a) (hw : 0 < w) :
    (a * (y * w) + a * w ^ 3 / (2 * (y * w) ^ 2)) / (3 * a * w / 2) = 1 + (y - 1) ^ 2 * (2 * y + 1) / (3 * y ^ 2) := by
  field_simp
  ring

/-- For y > 0, the two expressions (2y + 1/y²)/3 and 1 + (y−1)²(2y+1)/(3y²) for the delay ratio (T(y·w) − T₀)/(T(w) − T₀) are equal. -/
theorem delay_ratio_closed_forms_agree (y : ℝ) (hy : 0 < y) :
    (2 * y + 1 / y ^ 2) / 3 = 1 + (y - 1) ^ 2 * (2 * y + 1) / (3 * y ^ 2) := by
  field_simp
  ring

/-- Going from x to x+1 segments changes the wire delay by a·(1 − w³/b³), where b³ = 2x²(x+1)²/(2x+1). -/
theorem delay_change_from_one_more_segment (x a w : ℝ) (hx : 0 < x) (ha : 0 < a) (hw : 0 < w) :
    a * (x + 1) + a * w ^ 3 / (2 * (x + 1) ^ 2) - (a * x + a * w ^ 3 / (2 * x ^ 2)) = a * (1 - w ^ 3 / (2 * x ^ 2 * (x + 1) ^ 2 / (2 * x + 1))) := by
  field_simp
  ring

/-- The cube of the rounding threshold b minus the cube of the segment count x equals x²(3x+2)/(2x+1). -/
theorem threshold_cube_sub_count_cube (x : ℝ) (hx : 0 < x) :
    2 * x ^ 2 * (x + 1) ^ 2 / (2 * x + 1) - x ^ 3 = x ^ 2 * (3 * x + 2) / (2 * x + 1) := by
  field_simp
  ring

/-- The cube of the rounding threshold b equals m³·(1 − 1/(4m²))², where m = x + 1/2 is the midpoint between the counts x and x+1. -/
theorem threshold_cube_in_terms_of_midpoint (x : ℝ) (hx : 0 < x) :
    2 * x ^ 2 * (x + 1) ^ 2 / (2 * x + 1) = (x + 1 / 2) ^ 3 * (1 - 1 / (4 * (x + 1 / 2) ^ 2)) ^ 2 := by
  field_simp
  ring

/-- With the output resistances rm and rd counted and the constant rg·cg/2 omitted, the derivative of the delay with respect to x is (rg·cd/2)·[1 + 2·rm/rg − (w³/x³)·(1 + x·rd/rl)], where w³ = 2·rl·cl/(rg·cd). -/
theorem delay_derivative_with_output_resistances (x rg cg cd rl cl rm rd : ℝ) (hx : 0 < x) (hrg : 0 < rg) (hcg : 0 < cg) (hcd : 0 < cd)
    (hrl : 0 < rl) (hcl : 0 < cl) (hrm : 0 < rm) (hrd : 0 < rd) :
    deriv (fun x ↦ rg * cd * (x + 1) / 2 + rl * cl / (2 * x ^ 2) + rm * (cg + x * cd) + rd * cl / x) x = rg * cd / 2 * (1 + 2 * rm / rg - 2 * rl * cl / (rg * cd) / x ^ 3 * (1 + x * rd / rl)) := by
  have hder : HasDerivAt (fun x ↦ rg * cd * (x + 1) / 2 + rl * cl / (2 * x ^ 2) + rm * (cg + x * cd) + rd * cl / x) _ x :=
    ((((((hasDerivAt_id' _).add_const 1).const_mul (rg * cd)).div_const 2).fun_add ((hasDerivAt_const _ (rl * cl)).fun_div (((hasDerivAt_id' _).fun_pow 2).const_mul 2) (by positivity))).fun_add ((((hasDerivAt_id' _).mul_const cd).const_add cg).const_mul rm)).fun_add ((hasDerivAt_const _ (rd * cl)).fun_div (hasDerivAt_id' _) (by positivity))
  rw [hder.deriv]
  field_simp
  ring

end ElmoreDelayOfASegmentedDram
